import Mathlib

/-!
# Effective density of states of a non-parabolic conduction band

Independent, nondegenerate electrons at temperature T occupy an isotropic, spin-degenerate, three-dimensional conduction band with dispersion En(1+aa·En) = hb²k²/(2m). Here k is the wave number, En the energy above the band minimum, aa the constant non-parabolicity parameter, m the band-edge mass and hb the reduced Planck constant. With Fermi level E_F, u = exp((E_F−En)/(k_B·T)) is the Boltzmann occupation and u/(1+u) the Fermi–Dirac occupation.

Put x = En/(k_B·T) and b = aa·k_B·T. The effective density of states is its parabolic value times Φ(b), the average of √(1+bx)·(1+2bx) over x ≥ 0 with weight √x·exp(−x). Equivalently, Φ(b) = (4/(3√π)) ∫₀^∞ [x(1+bx)]^(3/2) exp(−x) dx, in which one substitutes t = 1+2bx. It is taken as given here that Φ(b) exceeds 1 + 15b/4 by a remainder between 0 and 105b²/32.
-/

open Real

namespace EffectiveDensityOfStatesOfA

/-- The number of states per unit volume below the energy En, (2m/hb²)^(3/2)·[En(1+aa·En)]^(3/2)/(3π²), has as its derivative with respect to En the density of states (2m/hb²)^(3/2)·√(En(1+aa·En))·(1+2·aa·En)/(2π²). -/
theorem density_of_states_eq_deriv_state_count (En aa m hb : ℝ) (hEn : 0 < En) (haa : 0 < aa) (hm : 0 < m) (hhb : 0 < hb) :
    deriv (fun En ↦ (√(2 * m / hb ^ 2)) ^ 3 * (√(En * (1 + aa * En))) ^ 3 / (3 * π ^ 2)) En = (√(2 * m / hb ^ 2)) ^ 3 * √(En * (1 + aa * En)) * (1 + 2 * aa * En) / (2 * π ^ 2) := by
  have hder : HasDerivAt (fun En ↦ (√(2 * m / hb ^ 2)) ^ 3 * (√(En * (1 + aa * En))) ^ 3 / (3 * π ^ 2)) _ En :=
    (((((hasDerivAt_id' _).fun_mul (((hasDerivAt_id' _).const_mul aa).const_add 1)).sqrt (by positivity)).fun_pow 3).const_mul ((√(2 * m / hb ^ 2)) ^ 3)).div_const (3 * π ^ 2)
  rw [hder.deriv]
  field_simp
  ring

/-- The Boltzmann occupation u exceeds the Fermi–Dirac occupation u/(1+u) by u²/(1+u). -/
theorem boltzmann_sub_fermi_dirac_occupation (u : ℝ) (hu : 0 < u) :
    u - u / (1 + u) = u ^ 2 / (1 + u) := by
  field_simp
  ring

/-- At fixed reduced energy x > 0, the ratio √(1+bx)·(1+2bx) of the non-parabolic to the parabolic density of states has derivative 5x/2 with respect to b at b = 0. -/
theorem density_of_states_ratio_slope_at_parabolic_limit (x : ℝ) (hx : 0 < x) :
    deriv (fun b ↦ √(1 + b * x) * (1 + 2 * b * x)) 0 = 5 * x / 2 := by
  have hder : HasDerivAt (fun b ↦ √(1 + b * x) * (1 + 2 * b * x)) _ 0 :=
    ((((hasDerivAt_id' _).mul_const x).const_add 1).sqrt (by positivity)).fun_mul ((((hasDerivAt_id' _).const_mul 2).mul_const x).const_add 1)
  rw [hder.deriv]
  simp
  ring

/-- For b > 0, the remainder bound 105b²/32 is the fraction 7b/8 of the first-order correction 15b/4. -/
theorem remainder_bound_div_first_order_correction (b : ℝ) (hb : 0 < b) :
    105 * b ^ 2 / 32 / (15 * b / 4) = 7 * b / 8 := by
  field_simp
  ring

/-- For positive b and t, the substitution x = (t−1)/(2b) turns the reduced dispersion expression x(1+bx) into (t²−1)/(4b). -/
theorem reduced_dispersion_under_substitution (b t : ℝ) (hb : 0 < b) (ht : 0 < t) :
    (t - 1) / (2 * b) * (1 + b * ((t - 1) / (2 * b))) = (t ^ 2 - 1) / (4 * b) := by
  field_simp
  ring

end EffectiveDensityOfStatesOfA
